import Mathlib

/-!
# Gibbs energies and coexistence lines at a triple point

Three phases a, b, c (such as graphite, diamond and liquid carbon) meet at a triple point. Their molar entropies sa, sb, sc and molar volumes va, vb, vc are assumed constant. Relative to its triple-point value, each molar Gibbs energy is G = −s·xx + v·yy, with temperature xx and pressure yy measured from the triple point.

The vectors t_ab = (vb−va, sb−sa) and t_bc = (vc−vb, sc−sb) point along the a–b and b–c coexistence lines; lam, ca, cb are coefficients multiplying them. Write D = (sb−sa)(vc−vb) − (vb−va)(sc−sb).

For the transitions a→b and b→c respectively, za, zb are the volume jumps and ua, ub the entropy jumps. On a diagram, kap is the pressure interval drawn as long as one kelvin. The a–b, b–c and c–a lines have Clausius–Clapeyron slopes dp/dT = Δs/Δv called ma, mb, mc. Finally, w is a real weight.
-/

open Real

namespace GibbsEnergiesAndCoexistenceLinesAt

/-- At the point lam·t_ab of the a–b coexistence line, the Gibbs energy of the third phase c relative to phase b is G_c − G_b = lam·D. -/
theorem third_phase_gibbs_difference_on_coexistence_line (sa sb sc va vb vc lam : ℝ) :
    (-sc) * (lam * (vb - va)) + vc * (lam * (sb - sa)) - ((-sb) * (lam * (vb - va)) + vb * (lam * (sb - sa))) = lam * ((sb - sa) * (vc - vb) - (vb - va) * (sc - sb)) := by
  ring

/-- At the state ca·t_ab + cb·t_bc, the Gibbs energy difference G_c − G_b equals ca·D. -/
theorem gibbs_c_minus_b_eq_first_coefficient_mul_det (sa sb sc va vb vc ca cb : ℝ) :
    (-sc) * (ca * (vb - va) + cb * (vc - vb)) + vc * (ca * (sb - sa) + cb * (sc - sb)) - ((-sb) * (ca * (vb - va) + cb * (vc - vb)) + vb * (ca * (sb - sa) + cb * (sc - sb))) = ca * ((sb - sa) * (vc - vb) - (vb - va) * (sc - sb)) := by
  ring

/-- At the state ca·t_ab + cb·t_bc, the Gibbs energy difference G_a − G_b equals cb·D. -/
theorem gibbs_a_minus_b_eq_second_coefficient_mul_det (sa sb sc va vb vc ca cb : ℝ) :
    (-sa) * (ca * (vb - va) + cb * (vc - vb)) + va * (ca * (sb - sa) + cb * (sc - sb)) - ((-sb) * (ca * (vb - va) + cb * (vc - vb)) + vb * (ca * (sb - sa) + cb * (sc - sb))) = cb * ((sb - sa) * (vc - vb) - (vb - va) * (sc - sb)) := by
  ring

/-- For a positive scale kap and positive jumps za, zb, ua, ub, take the drawn directions (za, ua/kap) and (zb, ub/kap) of two coexistence lines. Their squared scalar product plus their squared cross product equals the product of their squared lengths. -/
theorem scaled_line_directions_dot_sq_add_cross_sq (kap ua ub za zb : ℝ) (hkap : 0 < kap) (hua : 0 < ua) (hub : 0 < ub) (hza : 0 < za)
    (hzb : 0 < zb) :
    (za * zb + ua * ub / kap ^ 2) ^ 2 + ((ua * zb - za * ub) / kap) ^ 2 = (za ^ 2 + ua ^ 2 / kap ^ 2) * (zb ^ 2 + ub ^ 2 / kap ^ 2) := by
  ring

/-- If the volume jumps of a→b, b→c and c→a are taken as mb − mc, mc − ma and ma − mb, with a common factor omitted, then the first two entropy jumps (slope times volume jump) add up to minus the third. -/
theorem entropy_jumps_from_slope_differences_cancel (ma mb mc : ℝ) :
    ma * (mb - mc) + mb * (mc - ma) = (-mc) * (ma - mb) := by
  ring

/-- A phase whose entropy and volume are those of a and c combined with weights w and 1 − w has the Gibbs energy w·G_a + (1 − w)·G_c at every state (xx, yy). -/
theorem gibbs_plane_of_weighted_entropy_and_volume (sa sc va vc xx yy w : ℝ) :
    (-(w * sa + (1 - w) * sc)) * xx + (w * va + (1 - w) * vc) * yy = w * ((-sa) * xx + va * yy) + (1 - w) * ((-sc) * xx + vc * yy) := by
  ring

end GibbsEnergiesAndCoexistenceLinesAt
